import Mathlib

/-!
# Transconductance of a cell string at small bit-line bias

A selected cell conducts in series with pass cells and a resistance R_c at the bit line, under the bit-line bias V_b. All cells have gain β and a threshold independent of channel potential. A cell with overdrive G, measured from the grounded source line, carries I = β[G(φ_d − φ_s) − ½(φ_d² − φ_s²)] between channel potentials φ_s and φ_d. Dropping the squares makes it a resistor 1/(βG).

The overdrive is v for the selected cell and u for the pass cells, of which m lie on the source side and n on the bit-line side. Further, k = βR_c and w = βV_b, and g0s is the transconductance in the resistor model. With the squares kept, the transconductance at fixed V_b and u is g0s·(1 + κV_b + O(V_b²)), which defines the coefficient κ.
-/

open Real

namespace TransconductanceOfACellStringAt

/-- With each cell treated as a resistor, the derivative of the string current with respect to the selected cell's overdrive v is w / (1 + v((m + n)/u + k))². The pass overdrive and the bit-line bias are held fixed. -/
theorem deriv_resistor_model_current_eq_transconductance (v u m n k w g0s : ℝ) (hv : 0 < v) (hu : 0 < u) (hm : 0 < m) (hn : 0 < n) (hk : 0 < k)
    (hw : 0 < w) (eg0s : g0s = w / (1 + v * ((m + n) / u + k)) ^ 2) :
    deriv (fun v ↦ w / (m / u + 1 / v + n / u + k)) v = g0s := by
  subst eg0s
  have hder : HasDerivAt (fun v ↦ w / (m / u + 1 / v + n / u + k)) _ v :=
    (hasDerivAt_const _ w).fun_div (((((hasDerivAt_const _ 1).fun_div (hasDerivAt_id' _) (by positivity)).const_add (m / u)).add_const (n / u)).add_const k) (by positivity)
  rw [hder.deriv]
  field_simp
  ring

/-- For a lone cell, with no pass cells and no resistance at the bit line, the expression for the coefficient κ equals zero. -/
theorem lone_cell_first_order_correction_eq_zero (v u : ℝ) (hv : 0 < v) (hu : 0 < u) (hne : 0 / u + 1 / v + 0 / u + 0 ≠ 0)
    (hne1 : (0 / u + 1 / v + 0 / u + 0) ^ 2 ≠ 0) :
    (0 / u ^ 2 + (2 * (0 / u) + 3 / (2 * v)) / v) / (0 / u + 1 / v + 0 / u + 0) - 3 * (((0 / u) ^ 2 + (0 / u + 1 / v + 0 / u) ^ 2 - (0 / u + 1 / v) ^ 2) / (2 * u) + ((0 / u + 1 / v) ^ 2 - (0 / u) ^ 2) / (2 * v)) / (0 / u + 1 / v + 0 / u + 0) ^ 2 = 0 := by
  field_simp
  ring

end TransconductanceOfACellStringAt
